import Mathlib

/-!
# RK4 energy loss for harmonic and Morse bonds

Fourth-order Runge–Kutta (RK4) with time step h integrates a non-rotating bond of small-amplitude angular frequency ω; z = ωh. For a harmonic bond, each step multiplies velocity + iω·stretch by Rre + i·Rim.

For a Morse potential D(1−exp(−aq))², in length unit 1/a and time unit 1/ω, x is the stretch aq, fm the acceleration, and yx = 1−exp(−x). w is the energy above the well bottom divided by D (physically below 1), and w0 its initial value. Assuming slow drift and uniform sampling of the orbit in time, the leading-order decrease of w per step is 2z⁶⟨G⟩/288, with orbit average ⟨G⟩ = √(1−w)(2w+127w²/8+19w³/2); this is taken as given. gw is the corresponding fractional loss divided by the harmonic value z⁶/72, and cc = 119/16 is its first-order coefficient in w. Keeping only this correction, sol is w at scaled time kk = ω⁶h⁵t/72, where t is time.
-/

open Real

namespace RkEnergyLossForHarmonicAnd

/-- The RK4 multiplier for a harmonic bond, with real part 1 − z²/2 + z⁴/24 and imaginary part z − z³/6, has squared modulus 1 − z⁶/72 + z⁸/576. -/
theorem rk4_multiplier_squared_modulus (z Rim Rre : ℝ) (hz : 0 < z) (eRim : Rim = z - z ^ 3 / 6)
    (eRre : Rre = 1 - z ^ 2 / 2 + z ^ 4 / 24) :
    Rre ^ 2 + Rim ^ 2 = 1 - z ^ 6 / 72 + z ^ 8 / 576 := by
  subst eRre eRim
  ring

/-- For a harmonic bond, the fraction of energy lost in one RK4 step, 1 − Rre² − Rim², divided by z⁶/72 equals 1 − z²/8. -/
theorem harmonic_step_loss_over_leading_term (z Rim Rre : ℝ) (hz : 0 < z) (eRim : Rim = z - z ^ 3 / 6)
    (eRre : Rre = 1 - z ^ 2 / 2 + z ^ 4 / 24) :
    (1 - Rre ^ 2 - Rim ^ 2) * 72 / z ^ 6 = 1 - z ^ 2 / 8 := by
  subst eRre eRim
  field_simp
  ring

/-- The acceleration fm, minus the derivative of the scaled Morse potential (1 − exp(−x))²/2 with respect to x, equals −(1 − yx)·yx. -/
theorem morse_acceleration_in_terms_of_y (x fm yx : ℝ) (efm : fm = -deriv (fun x ↦ (1 - exp (-x)) ^ 2 / 2) x)
    (eyx : yx = 1 - exp (-x)) :
    fm = (-(1 - yx)) * yx := by
  subst eyx efm
  have hder : HasDerivAt (fun x ↦ (1 - exp (-x)) ^ 2 / 2) _ x :=
    (((hasDerivAt_id' _).fun_neg.exp.const_sub 1).fun_pow 2).div_const 2
  rw [hder.deriv]
  ring

/-- With the given expression for ⟨G⟩, the coefficient 2⟨G⟩/(288w) of z⁶ in the fractional energy loss per step equals gw/72, where gw = √(1 − w)(1 + 127w/16 + 19w²/4). -/
theorem morse_loss_coefficient_eq_g_div_72 (w gw : ℝ) (hw : 0 < w) (egw : gw = √(1 - w) * (1 + 127 * w / 16 + 19 * w ^ 2 / 4)) :
    2 * √(1 - w) * (2 * w + 127 * w ^ 2 / 8 + 19 * w ^ 3 / 2) / (288 * w) = gw / 72 := by
  subst egw
  field_simp
  ring

/-- For cc = 119/16, the energy curve sol = w0·exp(−kk)/(1 + cc·w0·(1 − exp(−kk))) satisfies d(sol)/d(kk) = −sol·(1 + cc·sol) for positive w0 and kk. -/
theorem energy_curve_solves_corrected_decay_equation (w0 kk cc sol : ℝ) (hw0 : 0 < w0) (hkk : 0 < kk)
    (hne : 1 + cc * w0 * (1 - exp (-kk)) ≠ 0)
    (hne1 : 1 + 119 / 16 * w0 * (1 - exp (-kk)) ≠ 0) (ecc : cc = 119 / 16)
    (esol : sol = w0 * exp (-kk) / (1 + cc * w0 * (1 - exp (-kk)))) :
    deriv (fun kk ↦ w0 * exp (-kk) / (1 + 119 / 16 * w0 * (1 - exp (-kk)))) kk = (-sol) * (1 + cc * sol) := by
  subst esol ecc
  have hder : HasDerivAt (fun kk ↦ w0 * exp (-kk) / (1 + 119 / 16 * w0 * (1 - exp (-kk)))) _ kk :=
    ((hasDerivAt_id' _).fun_neg.exp.const_mul w0).fun_div ((((hasDerivAt_id' _).fun_neg.exp.const_sub 1).const_mul (119 / 16 * w0)).const_add 1) hne1
  rw [hder.deriv]
  grind

/-- At kk = 0, the energy curve w0·exp(−kk)/(1 + (119/16)·w0·(1 − exp(−kk))) takes the value w0. -/
theorem energy_curve_starts_at_initial_energy (w0 : ℝ) (hw0 : 0 < w0) (hne : 1 + 119 / 16 * w0 * (1 - exp (-0)) ≠ 0) :
    w0 * exp (-0) / (1 + 119 / 16 * w0 * (1 - exp (-0))) = w0 := by
  norm_num

end RkEnergyLossForHarmonicAnd
